import Mathlib

/-!
# Oxygen-pressure dependence of the electron density in Fe-doped SrTiO₃

Fe-doped SrTiO₃ exchanges oxygen with a gas at fixed temperature. The electron density is nn, and AA is the density of Fe ions, each with fixed effective charge −1. Oxygen vacancies have charge +2, and holes are neglected, so neutrality sets the vacancy density to (nn + AA)/2. By the law of mass action, the vacancy density times nn² is proportional to P^(−1/2), where P is the oxygen partial pressure divided by a fixed reference pressure. The ratio x is nn/AA. These premises give ln(P/P_c) = −4 ln x − 2 ln(1 + x), where P_c is the value of P at which the low-pressure and high-pressure approximations for nn (neutrality without Fe and without electrons, respectively) meet. The local slope is d ln nn / d ln P, which equals d ln x / d ln P because AA is constant.
-/

open Real

namespace OxygenPressureDependenceOfTheElectron

/-- With the vacancy density equal to (nn + AA)/2, minus the vacancy density divided by the sum of nn and four times the vacancy density equals −1/[4 + 2nn/(nn + AA)]. -/
theorem slope_from_vacancy_density_eq_slope_from_electron_and_iron_densities (nn AA : ℝ) (hnn : 0 < nn) (hAA : 0 < AA) :
    (-((nn + AA) / 2)) / (nn + 4 * (nn + AA) / 2) = (-1) / (4 + 2 * nn / (nn + AA)) := by
  field_simp
  ring

/-- For ln(P/P_c) = −4 ln x − 2 ln(1 + x), the reciprocal of the derivative of ln(P/P_c) with respect to ln x is −1/[4 + 2x/(1 + x)]. -/
theorem slope_from_pressure_as_function_of_density_ratio (x : ℝ) (hx : 0 < x) (hne : x * deriv (fun x ↦ (-4) * log x - 2 * log (1 + x)) x ≠ 0) :
    1 / (x * deriv (fun x ↦ (-4) * log x - 2 * log (1 + x)) x) = (-1) / (4 + 2 * x / (1 + x)) := by
  have hder : HasDerivAt (fun x ↦ (-4) * log x - 2 * log (1 + x)) _ x :=
    (((hasDerivAt_id' _).log (by positivity)).const_mul (-4)).fun_sub ((((hasDerivAt_id' _).const_add 1).log (by positivity)).const_mul 2)
  rw [hder.deriv]
  grind

end OxygenPressureDependenceOfTheElectron
